import Mathlib

/-!
# Series noise in an SRAM cell: slope identities for the butterfly diagram

An SRAM cell has two cross-coupled inverters with decreasing characteristics y = f(x) and x = g(y), where x and y are the node voltages. A line y − x = w meets these curves at (u, f(u)) and (g(v), v). These points are opposite corners of a square with signed side σ = u − g(v), and dσ/dw = 1/(f′ − 1) − g′/(1 − g′). In the first theorem, p = −f′(u) and q = −g′(v) are the gain magnitudes, so pq is the loop gain.

The second theorem assumes the logistic characteristic f(u) = Vs/(1 + exp(p(u − Va))). Here Vs is the supply voltage, Va the midpoint voltage, and p the steepness, 4/Vs times the peak gain magnitude. A series noise voltage n makes the input u = x + n, and fs = f(x + n) is the output.
-/

open Real

namespace SeriesNoiseInAnSramCell

/-- For positive gain magnitudes p and q, the expression 1/(f′ − 1) − g′/(1 − g′) for dσ/dw, with f′ = −p and g′ = −q, equals the loop gain minus one, pq − 1, divided by (1 + p)(1 + q). -/
theorem square_side_slope_in_terms_of_loop_gain (p q : ℝ) (hp : 0 < p) (hq : 0 < q) (hne : (-p) - 1 ≠ 0) :
    1 / ((-p) - 1) - (-q) / (1 + q) = (p * q - 1) / ((1 + p) * (1 + q)) := by
  field_simp
  ring

/-- For positive x, n, Vs, p and Va, the derivative of the logistic inverter's output with respect to the node voltage x, at fixed series noise n, equals −p·fs·(1 − fs/Vs). -/
theorem logistic_inverter_slope_in_terms_of_output (x n Vs p Va fs : ℝ) (hx : 0 < x) (hn : 0 < n) (hVs : 0 < Vs) (hp : 0 < p) (hVa : 0 < Va)
    (efs : fs = Vs / (1 + exp (p * (x + n - Va)))) :
    deriv (fun x ↦ Vs / (1 + exp (p * (x + n - Va)))) x = (-p) * fs * (1 - fs / Vs) := by
  subst efs
  have hder : HasDerivAt (fun x ↦ Vs / (1 + exp (p * (x + n - Va)))) _ x :=
    (hasDerivAt_const _ Vs).fun_div (((((hasDerivAt_id' _).add_const n).sub_const Va).const_mul p).exp.const_add 1) (by positivity)
  rw [hder.deriv]
  field_simp
  ring

end SeriesNoiseInAnSramCell
